import Mathlib

/-!
# Closed walks and the moments of a one-orbital band

A finite periodic network has one orthonormal orbital per site, equal site energies set to zero, and the same real hopping between all bonded pairs, with no other coupling. Each site is bonded to s different sites, never to itself, and no pair shares more than one bond. There are no rings of three or four sites. The nth moment of the density of states per site and spin is then the nth power of the hopping times the number of closed n-step walks per site. The theorems add up the counts of such walks whose used bonds contain no ring, for four and six steps. The counts are sorted by when the walk returns to its starting site. In the theorems, s is any positive real number.
-/

open Real

namespace ClosedWalksAndTheMomentsOf

/-- The count s² of four-step closed walks that are back at the start after two steps and the count s(s − 1) of those that first return at the fourth step add up to s(2s − 1). -/
theorem four_step_walk_counts_sum (s : ℝ) (hs : 0 < s) :
    s ^ 2 + s * (s - 1) = s * (2 * s - 1) := by
  ring

/-- For six-step closed walks without a ring, the counts s³ with three returns to the start, 2s²(s − 1) with two returns and 2s(s − 1)² with only the final return add up to s(5s² − 6s + 2). -/
theorem six_step_ringless_walk_counts_sum (s : ℝ) (hs : 0 < s) :
    s ^ 3 + 2 * s ^ 2 * (s - 1) + 2 * s * (s - 1) ^ 2 = s * (5 * s ^ 2 - 6 * s + 2) := by
  ring

end ClosedWalksAndTheMomentsOf
